import Mathlib

/-!
# Series coefficients of the curvature correction for a depleted cylindrical shell

A cylindrical silicon shell of outer radius R and thickness t surrounds an insulating, charge-free core. The shell is depleted and carries the uniform charge density −qN, its permittivity is ε_s, and there is no sheet charge at its inner surface. The potential at the outer surface exceeds that at the inner surface by qNt²/(2ε_s) · S(t/R). The factor S describes the curvature of the shell and has, for 0 < x < 1, the series S(x) = 1 − Σ 2xᵐ⁻²/(m(m − 1)(m − 2)), summed over the integers m ≥ 3. The theorems concern the coefficient 2/(m(m − 1)(m − 2)) in this sum. In them, m is any positive real number other than 1 and 2; in the series it is the summation index.
-/

open Real

namespace SeriesCoefficientsOfTheCurvatureCorrection

/-- The sum 1/m − 2/(m − 1) + 1/(m − 2) equals the coefficient 2/(m(m − 1)(m − 2)) of the curvature series. -/
theorem curvature_coefficient_eq_partial_fractions (m : ℝ) (hm : 0 < m) (hne : m - 1 ≠ 0) (hne1 : m - 2 ≠ 0)
    (hne2 : m * (m - 1) * (m - 2) ≠ 0) :
    1 / m - 2 / (m - 1) + 1 / (m - 2) = 2 / (m * (m - 1) * (m - 2)) := by
  field_simp
  ring

/-- The coefficient 2/(m(m − 1)(m − 2)) of the curvature series is the difference between 1/((m − 1)(m − 2)) and the same expression with m replaced by m + 1, which is 1/(m(m − 1)). -/
theorem curvature_coefficient_eq_telescoping_difference (m : ℝ) (hm : 0 < m) (hne : (m - 1) * (m - 2) ≠ 0) (hne1 : m * (m - 1) ≠ 0)
    (hne2 : m * (m - 1) * (m - 2) ≠ 0) :
    1 / ((m - 1) * (m - 2)) - 1 / (m * (m - 1)) = 2 / (m * (m - 1) * (m - 2)) := by
  grind

end SeriesCoefficientsOfTheCurvatureCorrection
